import Mathlib

/-!
# Area and input power of a Dickson charge pump as functions of the stage number

A Dickson pump raises a supply V_DD to V_out using N capacitors C, neighbours clocked in antiphase at frequency f, in steady state with load current I. Switches are ideal, charge transfer is complete, and the clock drivers recover no charge. Each capacitor has a bottom-plate parasitic capacitance pC, with p > 0. Let v = V_out/V_DD − 1. For N > v, charge balance gives a = N²/(N−v), the total capacitance in units of I/(f·V_DD), which measures area, and w = N+1+p·a, the input power in units of I·V_DD. The efficiency is (1+v)/w. The stage number N is treated as real, and x is the fractional excess of stages: N = v(1+x). The loss factor ℓ is defined by w = 1+v+vℓ; its minimum over x is ℓ_min = 2s/(1−s), where s = √(p/(1+p)).
-/

open Real

namespace AreaAndInputPowerOfA

/-- With N = v(1+x) stages, the area a = N²/(N−v) equals v(2 + x + 1/x). -/
theorem area_in_terms_of_stage_excess (v x : ℝ) (hv : 0 < v) (hx : 0 < x) (hne : v * (1 + x) - v ≠ 0) :
    (v * (1 + x)) ^ 2 / (v * (1 + x) - v) = v * (2 + x + 1 / x) := by
  grind

/-- With N = v(1+x) stages, the input power w = N + 1 + p·a equals 1 + v + vℓ, with loss factor ℓ = 2p + (1+p)x + p/x. -/
theorem power_in_terms_of_stage_excess (v p x : ℝ) (hv : 0 < v) (hp : 0 < p) (hx : 0 < x) (hne : v * (1 + x) - v ≠ 0) :
    v * (1 + x) + 1 + p * (v * (1 + x)) ^ 2 / (v * (1 + x) - v) = 1 + v + v * (2 * p + (1 + p) * x + p / x) := by
  grind

/-- The area v(2 + x + 1/x) equals 4v plus the term v(x−1)²/x. -/
theorem area_completed_square (v x : ℝ) (hv : 0 < v) (hx : 0 < x) :
    v * (2 + x + 1 / x) = 4 * v + v * (x - 1) ^ 2 / x := by
  field_simp
  ring

/-- At fixed v, the derivative of the area with respect to the stage number vanishes at N = 2v. -/
theorem area_stationary_at_two_v (v : ℝ) (hv : 0 < v) (hne : 2 * v - v ≠ 0) :
    deriv (fun N ↦ N ^ 2 / (N - v)) (2 * v) = 0 := by
  have hder : HasDerivAt (fun N ↦ N ^ 2 / (N - v)) _ (2 * v) :=
    ((hasDerivAt_id' _).fun_pow 2).fun_div ((hasDerivAt_id' _).sub_const v) (by positivity)
  rw [hder.deriv]
  ring

/-- At N = v(1 + √(p/(1+p))), the parasitic term p·a of the input power has derivative −1 with respect to N, the opposite of the slope of the remaining term N + 1. -/
theorem parasitic_power_slope_eq_neg_one (v p : ℝ) (hv : 0 < v) (hp : 0 < p) (hne : v * (1 + √(p / (1 + p))) - v ≠ 0) :
    deriv (fun N ↦ p * N ^ 2 / (N - v)) (v * (1 + √(p / (1 + p)))) = -1 := by
  have hder : HasDerivAt (fun N ↦ p * N ^ 2 / (N - v)) _ (v * (1 + √(p / (1 + p)))) :=
    (((hasDerivAt_id' _).fun_pow 2).const_mul p).fun_div ((hasDerivAt_id' _).sub_const v) (by positivity)
  rw [hder.deriv]
  grind

/-- The area N²/(N−v) equals N + v + v²/(N−v). -/
theorem area_partial_fraction_form (N v : ℝ) (hN : 0 < N) (hv : 0 < v) (hne : N - v ≠ 0) :
    N ^ 2 / (N - v) = N + v + v ^ 2 / (N - v) := by
  field_simp
  ring

/-- Going from N to N + 1 stages at fixed v changes the area by 1 − v²/D, where D = (N−v)(N+1−v). -/
theorem area_change_on_adding_one_stage (N v : ℝ) (hN : 0 < N) (hv : 0 < v) (hne : N + 1 - v ≠ 0) (hne1 : N - v ≠ 0)
    (hne2 : (N - v) * (N + 1 - v) ≠ 0) :
    (N + 1) ^ 2 / (N + 1 - v) - N ^ 2 / (N - v) = 1 - v ^ 2 / ((N - v) * (N + 1 - v)) := by
  field_simp
  ring

/-- Going from N to N + 1 stages at fixed v and p changes the input power by 1 + p·Δa, where Δa is the change in area. This equals (1+p)(1 − s²v²/D), with s² = p/(1+p) and D = (N−v)(N+1−v). -/
theorem power_change_on_adding_one_stage (N v p : ℝ) (hN : 0 < N) (hv : 0 < v) (hp : 0 < p) (hne : N + 1 - v ≠ 0)
    (hne1 : N - v ≠ 0) (hne2 : (N - v) * (N + 1 - v) ≠ 0) :
    1 + p * ((N + 1) ^ 2 / (N + 1 - v) - N ^ 2 / (N - v)) = (1 + p) * (1 - p / (1 + p) * v ^ 2 / ((N - v) * (N + 1 - v))) := by
  field_simp
  ring

/-- With ℓ_min = 2s/(1−s), the expression 1/(1 + ℓ_min) for the best efficiency at high voltage gain equals (1−s)/(1+s). -/
theorem high_gain_efficiency_in_terms_of_s (s : ℝ) (hs : 0 < s) (hne : 1 + 2 * s / (1 - s) ≠ 0) (hne1 : 1 - s ≠ 0) :
    1 / (1 + 2 * s / (1 - s)) = (1 - s) / (1 + s) := by
  grind

/-- The efficiency (1+v)/(2 + p/(1−v)) of a single-stage pump has derivative 2/(2+p)² with respect to v at v = 0. -/
theorem single_stage_efficiency_slope_at_zero_v (p : ℝ) (hp : 0 < p) (hne : 2 + p / (1 - 0) ≠ 0) :
    deriv (fun v ↦ (1 + v) / (2 + p / (1 - v))) 0 = 2 / (2 + p) ^ 2 := by
  have hder : HasDerivAt (fun v ↦ (1 + v) / (2 + p / (1 - v))) _ 0 :=
    ((hasDerivAt_id' _).const_add 1).fun_div (((hasDerivAt_const _ p).fun_div ((hasDerivAt_id' _).const_sub 1) (by positivity)).const_add 2) (by positivity)
  rw [hder.deriv]
  ring

end AreaAndInputPowerOfA
